import Mathlib

/-!
# Trapped atoms with harmonic pair forces: normal coordinates and ground energy

Identical atoms of mass m move along x in a harmonic trap of angular frequency w. Each pair is joined by a model spring of constant k (attractive for k > 0); ks = k/m. For three atoms at x1, x2, x3, Qx sums the squared positions and Sx the squared pair separations, so the potential energy is m(w²·Qx + ks·Sx)/2. The centre-of-mass coordinate is q0 = (x1 + x2 + x3)/√3; the relative coordinates are q1 = (x1 − x2)/√2 and q2 = (x1 + x2 − 2·x3)/√6. Del = (x1 − x2)(x1 − x3)(x2 − x3) is the antisymmetric factor in the wavefunction of spin-polarised fermions. With a fourth atom at x4, Q4 and S4 are the corresponding sums and R4 is the mean position. For Np atoms, Om is the angular frequency of the relative modes, √(w² + Np·ks).
-/

open Real

namespace TrappedAtomsWithHarmonicPairForces

/-- The sum of the squared positions of three atoms equals q0² + q1² + q2². -/
theorem sum_sq_positions_in_normal_coordinates (x1 x2 x3 Qx q0 q1 q2 : ℝ) (eQx : Qx = x1 ^ 2 + x2 ^ 2 + x3 ^ 2)
    (eq0 : q0 = (x1 + x2 + x3) / √3) (eq1 : q1 = (x1 - x2) / √2)
    (eq2 : q2 = (x1 + x2 - 2 * x3) / √6) :
    Qx = q0 ^ 2 + q1 ^ 2 + q2 ^ 2 := by
  subst eq2 eq1 eq0 eQx
  grind

/-- The sum of the squared pair separations of three atoms equals 3(q1² + q2²), which does not involve the centre-of-mass coordinate. -/
theorem sum_sq_pair_separations_in_relative_coordinates (x1 x2 x3 Sx q1 q2 : ℝ) (eSx : Sx = (x1 - x2) ^ 2 + (x1 - x3) ^ 2 + (x2 - x3) ^ 2)
    (eq1 : q1 = (x1 - x2) / √2) (eq2 : q2 = (x1 + x2 - 2 * x3) / √6) :
    Sx = 3 * (q1 ^ 2 + q2 ^ 2) := by
  subst eq2 eq1 eSx
  grind

/-- The potential energy of three atoms, divided by m, is a sum of three harmonic terms, with squared angular frequency w² for q0 and w² + 3·ks for both q1 and q2. -/
theorem potential_splits_into_centre_of_mass_and_relative_terms (x1 x2 x3 ks w Qx Sx q0 q1 q2 : ℝ) (hw : 0 < w) (eQx : Qx = x1 ^ 2 + x2 ^ 2 + x3 ^ 2)
    (eSx : Sx = (x1 - x2) ^ 2 + (x1 - x3) ^ 2 + (x2 - x3) ^ 2)
    (eq0 : q0 = (x1 + x2 + x3) / √3) (eq1 : q1 = (x1 - x2) / √2)
    (eq2 : q2 = (x1 + x2 - 2 * x3) / √6) :
    w ^ 2 * Qx / 2 + ks * Sx / 2 = w ^ 2 * q0 ^ 2 / 2 + (w ^ 2 + 3 * ks) * (q1 ^ 2 + q2 ^ 2) / 2 := by
  subst eq2 eq1 eq0 eSx eQx
  grind

/-- The product of the three pair differences equals q1(3·q2² − q1²)/√2, a homogeneous cubic in the relative coordinates alone. -/
theorem antisymmetric_factor_in_relative_coordinates (x1 x2 x3 Del q1 q2 : ℝ) (eDel : Del = (x1 - x2) * (x1 - x3) * (x2 - x3))
    (eq1 : q1 = (x1 - x2) / √2) (eq2 : q2 = (x1 + x2 - 2 * x3) / √6) :
    Del = q1 * (3 * q2 ^ 2 - q1 ^ 2) / √2 := by
  subst eq2 eq1 eDel
  grind

/-- For four atoms, the sum of the six squared pair separations equals 4 times the sum of the squared positions minus 16 times the squared centre-of-mass position. -/
theorem four_atom_sum_sq_pair_separations (x1 x2 x3 x4 Qx Q4 R4 Sx S4 : ℝ) (eQx : Qx = x1 ^ 2 + x2 ^ 2 + x3 ^ 2)
    (eQ4 : Q4 = Qx + x4 ^ 2) (eR4 : R4 = (x1 + x2 + x3 + x4) / 4)
    (eSx : Sx = (x1 - x2) ^ 2 + (x1 - x3) ^ 2 + (x2 - x3) ^ 2)
    (eS4 : S4 = Sx + (x1 - x4) ^ 2 + (x2 - x4) ^ 2 + (x3 - x4) ^ 2) :
    S4 = 4 * Q4 - 16 * R4 ^ 2 := by
  subst eS4 eSx eR4 eQ4 eQx
  ring

/-- Two expressions for the boson ground energy per direction, divided by ħ, are equal: the zero-point term of Np oscillators at frequency Om minus the centre-of-mass correction (Om − w)/2, and the zero-point term of one mode at w and Np − 1 modes at Om. -/
theorem boson_ground_energy_expressions_agree (w Om Np : ℝ) (hw : 0 < w) (hOm : 0 < Om) (hNp : 0 < Np) :
    Np * Om / 2 - (Om - w) / 2 = (w + (Np - 1) * Om) / 2 := by
  ring

end TrappedAtomsWithHarmonicPairForces
